import Mathlib

/-!
# Weighted energy of a two-state Gross–Oliveira–Kohn ensemble

A two-state Gross–Oliveira–Kohn ensemble mixes two orthonormal N-electron states A and B with weights 1 − w and w. The real numbers ea and eb are the expectation values of the Hamiltonian in A and B, so the weighted energy of the pair is (1 − w)·ea + w·eb. When A and B are the ground state and the first excited state, ea and eb are their energies and eb − ea is the first excitation energy. The ensemble is used for weights 0 ≤ w ≤ 1/2; the theorems assume only w > 0. They are two algebraic steps in the derivation of the ensemble variational principle: a regrouping of the weighted energy, and its change when the two states are exchanged.
-/

open Real

namespace WeightedEnergyOfATwoState

/-- The weighted energy of the pair equals (1 − 2w) times the energy of state A plus w times the sum of the energies of A and B. -/
theorem weighted_energy_regrouped_with_pair_sum (w ea eb : ℝ) (hw : 0 < w) :
    (1 - w) * ea + w * eb = (1 - 2 * w) * ea + w * (ea + eb) := by
  ring

/-- With the two states exchanged, the weighted energy equals that of the original pair plus (1 − 2w) times the energy difference eb − ea. -/
theorem weighted_energy_of_exchanged_pair (w ea eb : ℝ) (hw : 0 < w) :
    (1 - w) * eb + w * ea = (1 - w) * ea + w * eb + (1 - 2 * w) * (eb - ea) := by
  ring

end WeightedEnergyOfATwoState
